import Mathlib

/-!
# Solid fraction, modulus bounds and cell doubling in a cubic framework film

A porous film is modelled as a simple cubic framework with cell edge a, square struts of width t and empty pores. The variable r is t/a, physically with 0 < r < 1. A point is solid if at least two of its three coordinates within the cell lie between 0 and t. The film density is the strut density times the solid fraction φ.

The strut material is linear elastic and isotropic, with Young's modulus Eₛ and Poisson's ratio zero. The film is loaded along a cube axis, is free to move sideways, and strains are small. Energy principles bound its axial modulus from below by Eₛr² and from above by E⁺ = Eₛ/[(1 − r)/r² + 1/(2 − r)]; these bounds are taken as given. Doubling a at fixed strut width and material replaces r by r/2.
-/

open Real

namespace SolidFractionModulusBoundsAndCell

/-- The volume fraction 3r²(1 − r) of the struts outside the nodes and the volume fraction r³ of the nodes add up to the solid fraction φ = 3r² − 2r³. -/
theorem solid_fraction_eq_sum_of_strut_and_node_fractions (r : ℝ) (hr : 0 < r) :
    3 * r ^ 2 * (1 - r) + r ^ 3 = 3 * r ^ 2 - 2 * r ^ 3 := by
  ring

/-- For r > 0 and nonzero denominators, the ratio E⁺/(Eₛr²) of the upper to the lower bound on the axial modulus equals (2 − r)/(2 − 3r + 2r²). -/
theorem ratio_of_upper_to_lower_modulus_bound (r : ℝ) (hr : 0 < r) (hne : r ^ 2 * ((1 - r) / r ^ 2 + 1 / (2 - r)) ≠ 0)
    (hne1 : 2 - r ≠ 0) (hne2 : 2 - 3 * r + 2 * r ^ 2 ≠ 0) :
    1 / (r ^ 2 * ((1 - r) / r ^ 2 + 1 / (2 - r))) = (2 - r) / (2 - 3 * r + 2 * r ^ 2) := by
  field_simp
  ring

/-- Doubling the cell edge at fixed strut width multiplies the solid fraction, and hence the film density, by (3 − r)/[4(3 − 2r)]. Here r > 0 is the value before the doubling, and the denominators are assumed nonzero. -/
theorem solid_fraction_ratio_after_doubling_cell_edge (r : ℝ) (hr : 0 < r) (hne : 3 * r ^ 2 - 2 * r ^ 3 ≠ 0) (hne1 : 4 * (3 - 2 * r) ≠ 0) :
    (3 * (r / 2) ^ 2 - 2 * (r / 2) ^ 3) / (3 * r ^ 2 - 2 * r ^ 3) = (3 - r) / (4 * (3 - 2 * r)) := by
  field_simp
  ring

end SolidFractionModulusBoundsAndCell
